import Mathlib

/-!
# Spin-allowed bands of a tetrahedral d⁷ ion such as [CoCl₄]²⁻

The ion [CoCl₄]²⁻ is modelled as d⁷ in a tetrahedral ligand field, with fixed nuclei, electron repulsion as in a spherical ion, and no spin–orbit coupling. Energies are wavenumbers measured from the ⁴A₂ ground term. The symbol d is the tetrahedral splitting Δ = 10Dq, q is Dq, and b is the Racah parameter B; all are positive.

The following results of the model are taken as given. The ⁴T₂ term lies at ν₁ = d = 10q. The two ⁴T₁ terms are the eigenvalues of a symmetric 2×2 matrix with diagonal elements d + 12b (configuration e³t₂⁴) and 2d + 3b (configuration e²t₂⁵) and off-diagonal element −6b. Its characteristic polynomial is f(ν) = ν² − (3d + 15b)ν + 2d² + 27bd. The symbols nlo and nhi are the lower and upper ⁴A₂ → ⁴T₁ band positions, ν₂ and ν₃.
-/

open Real

namespace SpinAllowedBandsOfATetrahedral

/-- The discriminant of the ⁴T₁ matrix, (9B − Δ)² + 144B², equals 225B² − 18BΔ + Δ². -/
theorem t1_discriminant_expansion (d b : ℝ) (hd : 0 < d) (hb : 0 < b) :
    (9 * b - d) ^ 2 + 144 * b ^ 2 = 225 * b ^ 2 - 18 * b * d + d ^ 2 := by
  ring

/-- If the two ⁴T₁ bands lie at ν₂,₃ = 15Dq + 15B/2 ∓ ½√(225B² − 180B·Dq + 100(Dq)²), then ν₂ + ν₃ − 3ν₁ = 15B, where ν₁ = 10Dq. -/
theorem band_sum_rule_for_racah_b (b q nhi nlo : ℝ) (hb : 0 < b) (hq : 0 < q)
    (enhi : nhi = 15 * q + 15 * b / 2 + √(225 * b ^ 2 - 180 * b * q + 100 * q ^ 2) / 2)
    (enlo : nlo = 15 * q + 15 * b / 2 - √(225 * b ^ 2 - 180 * b * q + 100 * q ^ 2) / 2) :
    nlo + nhi - 3 * 10 * q = 15 * b := by
  subst enlo enhi
  ring

/-- At ν = 9Δ/5, the characteristic polynomial of the ⁴T₁ matrix has the value −4Δ²/25, independent of B. -/
theorem t1_char_poly_at_nine_fifths_splitting (d b : ℝ) (hd : 0 < d) (hb : 0 < b) :
    (9 * d / 5) ^ 2 - (3 * d + 15 * b) * (9 * d / 5) + 2 * d ^ 2 + 27 * b * d = (-4) * d ^ 2 / 25 := by
  ring

/-- At ν = Δ, the position of the ⁴T₂ term, the characteristic polynomial of the ⁴T₁ matrix has the value 12BΔ. -/
theorem t1_char_poly_at_splitting (d b : ℝ) (hd : 0 < d) (hb : 0 < b) :
    d ^ 2 - (3 * d + 15 * b) * d + 2 * d ^ 2 + 27 * b * d = 12 * b * d := by
  ring

end SpinAllowedBandsOfATetrahedral
